import Mathlib

/-!
# A molecule above a free-electron metal: surface response and frequency sensitivity of C₃

A molecule, modelled as an isotropic point dipole, sits at height z above a flat metal. Fields are nonretarded, the system is in its ground state, and molecule and surface each have one undamped resonance. At large z the energy is −C₃/z³, with C₃ = ħα₀g₀·ab/[8(a + b)] in Gaussian units; this formula is taken as given. Here a is the molecular resonance frequency, b the surface plasmon frequency, α₀ the static polarisability and g₀ the static surface response. The factor ħα₀g₀ is held fixed and does not affect logarithmic derivatives.

The surface response of a local dielectric half-space is g = (ε − 1)/(ε + 1). At imaginary frequency i·x, the free-electron metal has permittivity ε = 1 + wp²/x², where wp is its bulk plasma frequency. All frequencies are angular, and log is the natural logarithm.
-/

open Real

namespace AMoleculeAboveAFreeElectron

/-- For positive x and wp, inserting the free-electron permittivity ε = 1 + wp²/x² into the surface response (ε − 1)/(ε + 1) gives 1/(1 + 2x²/wp²), the single-resonance form with static value 1 and resonance frequency wp/√2. -/
theorem free_electron_surface_response_eq_single_resonance (x wp : ℝ) (hx : 0 < x) (hwp : 0 < wp) :
    (1 + wp ^ 2 / x ^ 2 - 1) / (1 + wp ^ 2 / x ^ 2 + 1) = 1 / (1 + 2 * x ^ 2 / wp ^ 2) := by
  field_simp
  ring

/-- For positive a and b, the surface plasmon frequency b times the derivative with respect to b of ln(ab/[8(a + b)]), the logarithm of the frequency factor of C₃, equals a/(a + b). The molecular frequency a is held fixed. -/
theorem c3_frequency_factor_log_derivative_wrt_plasmon_frequency (a b : ℝ) (ha : 0 < a) (hb : 0 < b) :
    b * deriv (fun b ↦ log (a * b / (8 * (a + b)))) b = a / (a + b) := by
  have hder : HasDerivAt (fun b ↦ log (a * b / (8 * (a + b)))) _ b :=
    (((hasDerivAt_id' _).const_mul a).fun_div (((hasDerivAt_id' _).const_add a).const_mul 8) (by positivity)).log (by positivity)
  rw [hder.deriv]
  field_simp
  ring

end AMoleculeAboveAFreeElectron
